import Mathlib

/-!
# Carrier density and Fermi level of a semimetal in the Lax model

In the Lax model, two coupled band doublets give an electron pocket with ellipsoidal energy surfaces and a nonparabolic dispersion. The temperature is zero, and both spin states are counted. The energy x is measured upward from the conduction-band edge of the pocket, and gp is the gap to the valence band below. Densities are divided by √(det M)/ħ³, where M is the electron mass tensor at the band edge.

The undoped semimetal has three equivalent electron pockets of this kind and one parabolic hole pocket with mass tensor M_h. The top of the hole band lies at the energy dl, the band overlap. The mass ratio is rr = (9 det M / det M_h)^(1/3). EFs is the Fermi energy given by charge neutrality, and FFs = 1 + 2·EFs/gp is the nonparabolicity factor there.
-/

open Real

namespace CarrierDensityAndFermiLevelOf

/-- The derivative of the electron density of one nonparabolic pocket with respect to the energy x up to which it is filled is √(2x(1 + x/gp)) · (1 + 2x/gp) / π², the density of states in the same scaling. -/
theorem deriv_electron_density_eq_density_of_states (x gp : ℝ) (hx : 0 < x) (hgp : 0 < gp) :
    deriv (fun x ↦ (√(2 * x * (1 + x / gp))) ^ 3 / (3 * π ^ 2)) x = √(2 * x * (1 + x / gp)) * (1 + 2 * x / gp) / π ^ 2 := by
  have hder : HasDerivAt (fun x ↦ (√(2 * x * (1 + x / gp))) ^ 3 / (3 * π ^ 2)) _ x :=
    (((((hasDerivAt_id' _).const_mul 2).fun_mul (((hasDerivAt_id' _).div_const gp).const_add 1)).sqrt (by positivity)).fun_pow 3).div_const (3 * π ^ 2)
  rw [hder.deriv]
  field_simp
  ring

/-- At fixed gap and mass ratio, the derivative of the closed-form Fermi energy with respect to the band overlap is 1/(1 + rr·FFs). -/
theorem deriv_fermi_energy_wrt_band_overlap (gp rr dl EFs FFs : ℝ) (hgp : 0 < gp) (hrr : 0 < rr) (hdl : 0 < dl)
    (hne : 1 + rr * FFs ≠ 0)
    (eEFs : EFs = gp / (2 * rr) * (√((1 + rr) ^ 2 + 4 * rr * dl / gp) - (1 + rr)))
    (eFFs : FFs = 1 + 2 * EFs / gp) :
    deriv (fun dl ↦ gp / (2 * rr) * (√((1 + rr) ^ 2 + 4 * rr * dl / gp) - (1 + rr))) dl = 1 / (1 + rr * FFs) := by
  subst eFFs eEFs
  have hder : HasDerivAt (fun dl ↦ gp / (2 * rr) * (√((1 + rr) ^ 2 + 4 * rr * dl / gp) - (1 + rr))) _ dl :=
    ((((((hasDerivAt_id' _).const_mul (4 * rr)).div_const gp).const_add ((1 + rr) ^ 2)).sqrt (by positivity)).sub_const (1 + rr)).const_mul (gp / (2 * rr))
  rw [hder.deriv]
  grind

end CarrierDensityAndFermiLevelOf
